import Mathlib

/-!
# Oxygen isotope exchange between a gas and a solid oxide

Oxygen gas with the isotopes ¹⁶O and ¹⁸O exchanges atoms with a solid oxide in a closed volume. Gas and exchangeable solid are each well mixed, and rates are the same for all isotopic species. a and s are the ¹⁸O atom fractions of gas and exchangeable solid, x is the mole fraction of ¹⁸O₂, and ra and rx are the time derivatives of a and x. k1, k2 and k3 are the rates, per gas molecule, of replacement by molecules with 0, 1 and 2 solid atoms; kt is their sum. At time tt, x − a² is zs; it starts at zz. a − s starts at dd and decays as exp(−kp·tt). In exchange by dissociation, fr molecules adsorb as atoms, fr desorb and fe adsorbed atoms swap places with solid atoms per unit time; q is the solid-derived share of the adsorbed pool.
-/

open Real

namespace OxygenIsotopeExchangeBetweenAGas

/-- A molecule made of one random gas atom and one random solid atom has a mean ¹⁸O fraction halfway between those of gas and solid. -/
theorem mean_fraction_of_molecule_with_one_solid_atom (a s : ℝ) (ha : 0 < a) (hs : 0 < s) :
    a * s + (a * (1 - s) + s * (1 - a)) / 2 = (a + s) / 2 := by
  ring

/-- The balance for the ¹⁸O atom fraction of the gas gives a rate of change of −(k2/2 + k3) times the difference between gas and solid. -/
theorem gas_atom_fraction_rate_proportional_to_difference (a s k2 k3 ra : ℝ) (ha : 0 < a) (hs : 0 < s) (hk2 : 0 < k2) (hk3 : 0 < k3)
    (era : ra = k2 * ((a + s) / 2 - a) + k3 * (s - a)) :
    ra = (-(k2 / 2 + k3)) * (a - s) := by
  subst era
  ring

/-- The mole fraction of ¹⁶O¹⁸O, 2(a − x), is its random-pairing value 2a(1 − a) minus twice the deviation x − a². -/
theorem mixed_molecule_fraction_from_pairing_deviation (a x : ℝ) (ha : 0 < a) (hx : 0 < x) :
    2 * (a - x) = 2 * a * (1 - a) - 2 * (x - a ^ 2) := by
  ring

/-- The mole fraction of ¹⁶O₂ is its random-pairing value (1 − a)² plus the deviation x − a². -/
theorem light_molecule_fraction_from_pairing_deviation (a x : ℝ) (ha : 0 < a) (hx : 0 < x) :
    1 - x - 2 * (a - x) = (1 - a) ^ 2 + (x - a ^ 2) := by
  ring

/-- The balances for a and x give the rate of change of the deviation x − a²: a loss at the total replacement rate k1 + k2 + k3, plus a source of k3 times the squared difference between gas and solid. -/
theorem pairing_deviation_rate_equation (a s x k1 k2 k3 ra rx : ℝ) (ha : 0 < a) (hs : 0 < s) (hx : 0 < x) (hk1 : 0 < k1)
    (hk2 : 0 < k2) (hk3 : 0 < k3) (era : ra = k2 * ((a + s) / 2 - a) + k3 * (s - a))
    (erx : rx = k1 * a ^ 2 + k2 * a * s + k3 * s ^ 2 - (k1 + k2 + k3) * x) :
    rx - 2 * a * ra = (-(k1 + k2 + k3)) * (x - a ^ 2) + k3 * (a - s) ^ 2 := by
  subst erx era
  ring

/-- For kt ≠ 2·kp, the explicit formula for the deviation from random pairing satisfies its rate equation, with a loss at rate kt and a source that decays as exp(−2·kp·tt). -/
theorem pairing_deviation_formula_satisfies_rate_equation (k3 kt kp tt dd zz zs : ℝ) (hk3 : 0 < k3) (hkt : 0 < kt) (hkp : 0 < kp) (htt : 0 < tt)
    (hdd : 0 < dd) (hzz : 0 < zz) (hne : kt - 2 * kp ≠ 0)
    (ezs : zs = zz * exp ((-kt) * tt) + k3 * dd ^ 2 * (exp ((-2) * kp * tt) - exp ((-kt) * tt)) / (kt - 2 * kp)) :
    deriv (fun tt ↦ zz * exp ((-kt) * tt) + k3 * dd ^ 2 * (exp ((-2) * kp * tt) - exp ((-kt) * tt)) / (kt - 2 * kp)) tt + kt * zs = k3 * dd ^ 2 * exp ((-2) * kp * tt) := by
  subst ezs
  have hder : HasDerivAt (fun tt ↦ zz * exp ((-kt) * tt) + k3 * dd ^ 2 * (exp ((-2) * kp * tt) - exp ((-kt) * tt)) / (kt - 2 * kp)) _ tt :=
    (((hasDerivAt_id' _).const_mul (-kt)).exp.const_mul zz).fun_add (((((hasDerivAt_id' _).const_mul ((-2) * kp)).exp.fun_sub ((hasDerivAt_id' _).const_mul (-kt)).exp).const_mul (k3 * dd ^ 2)).div_const (kt - 2 * kp))
  rw [hder.deriv]
  field_simp
  ring

/-- At time zero, the explicit formula for the deviation from random pairing gives the initial value zz. -/
theorem pairing_deviation_formula_has_initial_value (k3 kt kp dd zz : ℝ) (hk3 : 0 < k3) (hkt : 0 < kt) (hkp : 0 < kp) (hdd : 0 < dd)
    (hzz : 0 < zz) (hne : kt - 2 * kp ≠ 0) :
    zz * exp ((-kt) * 0) + k3 * dd ^ 2 * (exp ((-2) * kp * 0) - exp ((-kt) * 0)) / (kt - 2 * kp) = zz := by
  norm_num

/-- With the solid-derived share q = fe/(2·fr + fe), swaps bring a net gain of solid-derived atoms to the adsorbed pool as fast as desorption removes them. -/
theorem solid_derived_share_balances_net_swap_gain_and_desorption (fr fe q : ℝ) (hfr : 0 < fr) (hfe : 0 < fe) (eq : q = fe / (2 * fr + fe)) :
    fe * (1 - q) = 2 * fr * q := by
  subst eq
  field_simp
  ring

/-- The probability that two independent draws from the adsorbed pool are both ¹⁸O equals the sum of the contributions from molecules with 0, 1 and 2 solid atoms, weighted binomially with q. -/
theorem heavy_molecule_probability_from_binomial_solid_atoms (a s fr fe q : ℝ) (ha : 0 < a) (hs : 0 < s) (hfr : 0 < fr) (hfe : 0 < fe)
    (eq : q = fe / (2 * fr + fe)) :
    ((2 * fr * a + fe * s) / (2 * fr + fe)) ^ 2 = (1 - q) ^ 2 * a ^ 2 + 2 * q * (1 - q) * a * s + q ^ 2 * s ^ 2 := by
  subst eq
  field_simp
  ring

/-- For the binomial shares of desorbing molecules with 0, 1 and 2 solid atoms, the square of the middle share is four times the product of the outer two. -/
theorem binomial_shares_square_relation (fr fe q : ℝ) (hfr : 0 < fr) (hfe : 0 < fe) (eq : q = fe / (2 * fr + fe)) :
    (2 * q * (1 - q)) ^ 2 = 4 * (1 - q) ^ 2 * q ^ 2 := by
  subst eq
  ring

/-- For pure ¹⁸O₂ over a solid with only ¹⁶O, the balances give an initial rate of increase of the ¹⁶O¹⁸O mole fraction equal to k2. -/
theorem initial_slope_of_mixed_molecule_is_k2 (k1 k2 k3 : ℝ) (hk1 : 0 < k1) (hk2 : 0 < k2) (hk3 : 0 < k3) :
    2 * (k2 * ((1 + 0) / 2 - 1) + k3 * (0 - 1) - (k1 * 1 ^ 2 + k2 * 1 * 0 + k3 * 0 ^ 2 - (k1 + k2 + k3) * 1)) = k2 := by
  ring

/-- For pure ¹⁸O₂ over a solid with only ¹⁶O, the balances give an initial rate of increase of the ¹⁶O₂ mole fraction equal to k3. -/
theorem initial_slope_of_light_molecule_is_k3 (k1 k2 k3 : ℝ) (hk1 : 0 < k1) (hk2 : 0 < k2) (hk3 : 0 < k3) :
    k1 * 1 ^ 2 + k2 * 1 * 0 + k3 * 0 ^ 2 - (k1 + k2 + k3) * 1 - 2 * (k2 * ((1 + 0) / 2 - 1) + k3 * (0 - 1)) = k3 := by
  ring

end OxygenIsotopeExchangeBetweenAGas
